import Mathlib

/-!
# Absorption to a linear excited-state potential: algebraic steps toward the reflection principle

A non-rotating diatomic molecule in its harmonic vibrational ground state absorbs weak monochromatic light (golden rule, constant transition dipole). The excited-state potential is linear, va + ff·x, where x is the bond displacement from ground-state equilibrium, va the vertical energy and ff the slope, taken positive in the theorems.

Here ww is the light's angular frequency, fld its electric field amplitude, mu the transition dipole component along the polarisation, hb the reduced Planck constant ħ, and ec the product ε₀c. The reduced mass is mm, t is time, and p is the momentum conjugate to x; both x and p are treated as real numbers, not operators. The Gaussian ground-state density has standard deviation ss. The total energy En is photon energy plus zero-point energy; En and va are measured from the ground-state minimum.
-/

open Real

namespace AbsorptionToALinearExcitedState

/-- The photon energy ħω times the golden-rule prefactor (2π/ħ)(μℰ₀/2)², divided by the intensity ε₀cℰ₀²/2, equals the cross-section prefactor πωμ²/(ε₀c), in which the field amplitude ℰ₀ no longer appears. -/
theorem cross_section_prefactor_from_golden_rule (ww hb mu fld ec : ℝ) (hww : 0 < ww) (hhb : 0 < hb) (hmu : 0 < mu) (hfld : 0 < fld)
    (hec : 0 < ec) :
    hb * ww * (2 * π / hb) * (mu * fld / 2) ^ 2 / (ec * fld ^ 2 / 2) = π * ww * mu ^ 2 / ec := by
  field_simp

/-- For real x and p and t > 0, the terms arising from the time derivative of the symmetrically split propagator, including −ħ·dθ/dt for the phase θ(t) = −ff²·t³/(24·mm·ħ), add up to p²/(2·mm) + ff·x. This is the excited-state kinetic plus potential energy without the constant va. -/
theorem split_propagator_terms_with_cubic_phase_sum_to_energy (x p t mm ff hb : ℝ) (ht : 0 < t) (hmm : 0 < mm) (hff : 0 < ff) (hhb : 0 < hb) :
    ff * x / 2 + (p + ff * t / 2) ^ 2 / (2 * mm) + ff / 2 * (x - (p + ff * t / 2) * t / mm) - hb * deriv (fun t ↦ (-ff ^ 2) * t ^ 3 / (24 * mm * hb)) t = p ^ 2 / (2 * mm) + ff * x := by
  have hder : HasDerivAt (fun t ↦ (-ff ^ 2) * t ^ 3 / (24 * mm * hb)) _ t :=
    (((hasDerivAt_id' _).fun_pow 3).const_mul (-ff ^ 2)).div_const (24 * mm * hb)
  rw [hder.deriv]
  field_simp
  ring

/-- The Gaussian ground-state density at x = (En − va)/ff, divided by the slope ff, equals the normalised Gaussian in the energy En with centre va and standard deviation ff·ss. -/
theorem reflected_density_eq_gaussian_in_energy (ff ss En va : ℝ) (hff : 0 < ff) (hss : 0 < ss) (hEn : 0 < En) (hva : 0 < va) :
    exp ((-((En - va) / ff) ^ 2) / (2 * ss ^ 2)) / (√(2 * π) * ss * ff) = exp ((-(En - va) ^ 2) / (2 * (ff * ss) ^ 2)) / (√(2 * π) * ff * ss) := by
  ring

end AbsorptionToALinearExcitedState
